import Mathlib

/-!
# Algebraic steps for the spinons of the Haldane–Shastry ring

The Haldane–Shastry ring has N spins ½ (n or Nn below) with exchange J/(chord distance)², J>0; ħ and the lattice spacing are 1, and K=2π²J/N². Sites are roots of unity. The pair coefficient c(x,y)=(x+y)/(x−y) is written cxy, likewise cxt and cyt; its arguments x, y, t are here taken as positive reals.

The following formulas are premises. The eigenstates considered have M down spins and L=N−2M aligned spinons, with labels mₐ (m1, m2, m3), momenta pₐ=(2π/N)(mₐ+(L−a)/2+1/4) (p1, p2, p3), and polynomial amplitudes of degree M²+Σmₐ. The all-up energy is E↑=KN(N²−1)/48. The state with all mₐ=0 has energy E↑+KC, where C=M(4M²−1)/6−NM²/2. The energy E₀=−KN(N²+5)/48 is the ground-state energy for even N and a reference for odd N. Each spinon adds ε(x)=J[x(π−x)/2+π²/(8N²)] to E₀, where x now denotes its momentum.
-/

open Real

namespace AlgebraicStepsForTheSpinonsOf

/-- For distinct positive reals x and y, the square of the pair coefficient c(x,y) is 1 + 4xy/(x−y)². -/
theorem pair_coefficient_squared (x y cxy : ℝ) (hx : 0 < x) (hy : 0 < y) (hne : x - y ≠ 0) (hne1 : (x - y) ^ 2 ≠ 0)
    (ecxy : cxy = (x + y) / (x - y)) :
    cxy ^ 2 = 1 + 4 * x * y / (x - y) ^ 2 := by
  subst ecxy
  field_simp
  ring

/-- For three distinct positive reals x, y and t, the pair coefficients satisfy c(x,y)c(x,t) − c(x,y)c(y,t) + c(x,t)c(y,t) = 1. -/
theorem pair_coefficient_three_point_identity (x y t cxt cxy cyt : ℝ) (hx : 0 < x) (hy : 0 < y) (ht : 0 < t) (hne : x - t ≠ 0)
    (hne1 : x - y ≠ 0) (hne2 : y - t ≠ 0) (ecxt : cxt = (x + t) / (x - t))
    (ecxy : cxy = (x + y) / (x - y)) (ecyt : cyt = (y + t) / (y - t)) :
    cxy * cxt - cxy * cyt + cxt * cyt = 1 := by
  subst ecyt ecxy ecxt
  field_simp
  ring

/-- On a ring of n sites with M = (n−L)/2 down spins, the energy offset (E↑ + KC − E₀)/K equals nL²/8 − L³/12 + L/12. -/
theorem energy_offset_in_terms_of_spinon_number (n L : ℝ) (hn : 0 < n) (hL : 0 < L) :
    n * (n ^ 2 - 1) / 48 + (n - L) / 2 * (4 * ((n - L) / 2) ^ 2 - 1) / 6 - n * ((n - L) / 2) ^ 2 / 2 + n * (n ^ 2 + 5) / 48 = n * L ^ 2 / 8 - L ^ 3 / 12 + L / 12 := by
  ring

/-- For three spinons on a ring of Nn = 2M + 3 sites, the total momentum, taken as 2π/Nn times the degree M² + m1 + m2 + m3, equals π·Nn/2 + p1 + p2 + p3 − 3π. -/
theorem total_momentum_of_three_spinons (M m1 m2 m3 Nn p1 p2 p3 : ℝ) (hM : 0 < M) (hm1 : 0 < m1) (hm2 : 0 < m2) (hm3 : 0 < m3)
    (eNn : Nn = 2 * M + 3) (ep1 : p1 = 2 * π / Nn * (m1 + 5 / 4))
    (ep2 : p2 = 2 * π / Nn * (m2 + 3 / 4)) (ep3 : p3 = 2 * π / Nn * (m3 + 1 / 4)) :
    2 * π / Nn * (M ^ 2 + m1 + m2 + m3) = π * Nn / 2 + p1 + p2 + p3 - 3 * π := by
  subst ep3 ep2 ep1 eNn
  field_simp
  ring

/-- The derivative of the spinon energy ε(x)/J with respect to the momentum x, which is the group velocity in units of J, equals π/2 − x for x > 0. -/
theorem spinon_group_velocity (x n : ℝ) (hx : 0 < x) (hn : 0 < n) :
    deriv (fun x ↦ x * (π - x) / 2 + π ^ 2 / (8 * n ^ 2)) x = π / 2 - x := by
  have hder : HasDerivAt (fun x ↦ x * (π - x) / 2 + π ^ 2 / (8 * n ^ 2)) _ x :=
    (((hasDerivAt_id' _).fun_mul ((hasDerivAt_id' _).const_sub π)).div_const 2).add_const (π ^ 2 / (8 * n ^ 2))
  rw [hder.deriv]
  ring

/-- On a ring of n sites, twice the spinon energy at the band-edge momentum π/(2n) equals π²/(2n) in units of J. -/
theorem twice_band_edge_spinon_energy (n : ℝ) (hn : 0 < n) :
    2 * (π / (2 * n) * (π - π / (2 * n)) / 2 + π ^ 2 / (8 * n ^ 2)) = π ^ 2 / (2 * n) := by
  ring

end AlgebraicStepsForTheSpinonsOf
